import Mathlib

/-!
# Algebraic steps for the one-electron density functional and its convexity

One electron (ħ = m = 1, no magnetic field) has the density functional F[ρ] = (1/8)∫|∇ρ|²/ρ. The theorems are pointwise identities, with gradients taken along one coordinate x. In the first, a, pa, pb are three real components of the state (real or imaginary parts of spinor components weighted by √probability), b, da, db their respective x-derivatives, rr the density ρ, and gr is dρ/dx. In the second, a is ρ, b is dρ/dx, and q is any real number. Next, aa, ab are two densities ρ₀, ρ₁, ba, bb their respective x-derivatives, and amix, bmix the mixture (1−t)ρ₀ + tρ₁ and its x-derivative. Finally, rho0, rho1 are two-dimensional Gaussian densities exp(−r²/λ²)/(πλ²) with λ = ℓ and ℓ/√2, and rhot is their mixture, all in units of 1/ℓ², with z = r/ℓ and r the radial distance.
-/

open Real

namespace AlgebraicStepsForTheOneElectron

/-- For three real components φⱼ, the first of them positive at the point, the kinetic energy density ½Σφⱼ′² minus the von Weizsäcker term ρ′²/(8ρ) equals ½Σ(φⱼ′ − φⱼρ′/(2ρ))², where the prime denotes d/dx. -/
theorem kinetic_density_minus_weizsaecker_eq_sum_of_squares (a b pa pb da db gr rr : ℝ) (ha : 0 < a) (hne : 2 * rr ≠ 0) (hne1 : 8 * rr ≠ 0)
    (egr : gr = 2 * (a * b + pa * da + pb * db)) (err : rr = a ^ 2 + pa ^ 2 + pb ^ 2) :
    ((b - a * gr / (2 * rr)) ^ 2 + (da - pa * gr / (2 * rr)) ^ 2 + (db - pb * gr / (2 * rr)) ^ 2) / 2 = (b ^ 2 + da ^ 2 + db ^ 2) / 2 - gr ^ 2 / (8 * rr) := by
  subst err egr
  field_simp
  ring

/-- For a positive density a with derivative b, the expression 2qb − aq² equals the quotient b²/a minus a(q − b/a)², for every real q. -/
theorem gradient_quotient_completing_the_square (a b q : ℝ) (ha : 0 < a) :
    2 * q * b - a * q ^ 2 = b ^ 2 / a - a * (q - b / a) ^ 2 := by
  field_simp
  ring

/-- For positive densities ρ₀, ρ₁, t > 0 and a nonzero mixture ρₜ, the gap (1−t)ρ₀′²/ρ₀ + tρ₁′²/ρ₁ − ρₜ′²/ρₜ equals ρₜμ₀μ₁(ρ₁′/ρ₁ − ρ₀′/ρ₀)², with the weights μ₀ = (1−t)ρ₀/ρₜ and μ₁ = tρ₁/ρₜ. -/
theorem pointwise_chord_gap_in_terms_of_weights (aa ab ba bb t amix bmix : ℝ) (haa : 0 < aa) (hab : 0 < ab) (ht : 0 < t) (hne : amix ≠ 0)
    (eamix : amix = (1 - t) * aa + t * ab) (ebmix : bmix = (1 - t) * ba + t * bb) :
    (1 - t) * ba ^ 2 / aa + t * bb ^ 2 / ab - bmix ^ 2 / amix = amix * ((1 - t) * aa / amix) * (t * ab / amix) * (bb / ab - ba / aa) ^ 2 := by
  subst ebmix eamix
  field_simp
  ring

/-- For positive densities ρ₀, ρ₁, t > 0 and a nonzero mixture ρₜ, the gap (1−t)ρ₀′²/ρ₀ + tρ₁′²/ρ₁ − ρₜ′²/ρₜ equals t(1−t)ρ₀ρ₁/ρₜ times the squared difference of the logarithmic derivatives ρ₁′/ρ₁ and ρ₀′/ρ₀. -/
theorem pointwise_chord_gap_in_terms_of_densities (aa ab ba bb t amix bmix : ℝ) (haa : 0 < aa) (hab : 0 < ab) (ht : 0 < t) (hne : amix ≠ 0)
    (eamix : amix = (1 - t) * aa + t * ab) (ebmix : bmix = (1 - t) * ba + t * bb) :
    (1 - t) * ba ^ 2 / aa + t * bb ^ 2 / ab - bmix ^ 2 / amix = t * (1 - t) * aa * ab / amix * (bb / ab - ba / aa) ^ 2 := by
  subst ebmix eamix
  field_simp
  ring

/-- For z > 0, mixing the Gaussian densities exp(−z²)/π and 2exp(−2z²)/π with weights 2/3 and 1/3 gives the density 2(exp(−z²) + exp(−2z²))/(3π). -/
theorem gaussian_mixture_density_at_one_third (z rho0 rho1 rhot : ℝ) (hz : 0 < z) (erho0 : rho0 = exp (-z ^ 2) / π)
    (erho1 : rho1 = 2 * exp ((-2) * z ^ 2) / π)
    (erhot : rhot = 2 * (exp (-z ^ 2) + exp ((-2) * z ^ 2)) / (3 * π)) :
    2 * rho0 / 3 + rho1 / 3 = rhot := by
  subst erhot erho1 erho0
  ring

end AlgebraicStepsForTheOneElectron
